import Mathlib

/-!
# Exchange-correlation hole: Coulomb integral, sum rule and uniform-gas identities

The exchange-correlation energy follows from the averaged hole or the structure factor (atomic units). In the Coulomb integral, k is a wave number. With mean electron number N, the averaged hole integrates to (mean number of ordered pairs − N²)/N; pr is the three-electron weight in a mixture of two- and three-electron states.

In the spin-unpolarised uniform gas, x is the Fermi wave number times the electron separation, j₀ = sin(x)/x, j₁ = (sin x − x cos x)/x², and the exchange hole is proportional to (j₁/x)².

The last theorem concerns a model assuming one frequency ω per density wave, with ω² = ω₀² + 4πnλ at coupling λ. There k is the Fermi wave number, n = k³/(3π²) the density, qk the wave number, s the exchange-only structure factor, and ω₀ = (qk)²/(2s).
-/

open Real

namespace ExchangeCorrelationHoleCoulombIntegralSum

/-- For k > 0, the radial wave-vector measure 4πk²/(2π)³ times the Coulomb transform 4π/k² equals the constant 2/π. -/
theorem radial_measure_times_coulomb_transform (k : ℝ) (hk : 0 < k) :
    4 * π * k ^ 2 / (2 * π) ^ 3 * 4 * π / k ^ 2 = 2 / π := by
  field_simp
  ring

/-- For a mixture of two and three electrons with weights 1 − pr and pr > 0, the mean number of ordered pairs is 2(1 − pr) + 6pr and the mean electron number is N = 2 + pr. The expression (mean number of ordered pairs − N²)/N equals −1 + σ²/N, where σ² = pr(1 − pr) is the variance of the electron number. -/
theorem hole_integral_for_two_three_electron_mixture (pr : ℝ) (hpr : 0 < pr) :
    (2 * (1 - pr) + 6 * pr - (2 + pr) ^ 2) / (2 + pr) = (-1) + pr * (1 - pr) / (2 + pr) := by
  field_simp
  ring

/-- For x > 0, the derivative of j₀² + j₁² with respect to x is −4j₁²/x. -/
theorem deriv_j0_sq_add_j1_sq (x : ℝ) (hx : 0 < x) :
    deriv (fun x ↦ (sin x / x) ^ 2 + ((sin x - x * cos x) / x ^ 2) ^ 2) x = (-4) * ((sin x - x * cos x) / x ^ 2) ^ 2 / x := by
  have hder : HasDerivAt (fun x ↦ (sin x / x) ^ 2 + ((sin x - x * cos x) / x ^ 2) ^ 2) _ x :=
    (((hasDerivAt_id' _).sin.fun_div (hasDerivAt_id' _) (by positivity)).fun_pow 2).fun_add ((((hasDerivAt_id' _).sin.fun_sub ((hasDerivAt_id' _).fun_mul (hasDerivAt_id' _).cos)).fun_div ((hasDerivAt_id' _).fun_pow 2) (by positivity)).fun_pow 2)
  rw [hder.deriv]
  grind

/-- For x > 0, the derivative of x(j₀² + j₁²) with respect to x is j₀² − 3j₁². -/
theorem deriv_x_mul_j0_sq_add_j1_sq (x : ℝ) (hx : 0 < x) :
    deriv (fun x ↦ x * ((sin x / x) ^ 2 + ((sin x - x * cos x) / x ^ 2) ^ 2)) x = (sin x / x) ^ 2 - 3 * ((sin x - x * cos x) / x ^ 2) ^ 2 := by
  have hder : HasDerivAt (fun x ↦ x * ((sin x / x) ^ 2 + ((sin x - x * cos x) / x ^ 2) ^ 2)) _ x :=
    (hasDerivAt_id' _).fun_mul ((((hasDerivAt_id' _).sin.fun_div (hasDerivAt_id' _) (by positivity)).fun_pow 2).fun_add ((((hasDerivAt_id' _).sin.fun_sub ((hasDerivAt_id' _).fun_mul (hasDerivAt_id' _).cos)).fun_div ((hasDerivAt_id' _).fun_pow 2) (by positivity)).fun_pow 2))
  rw [hder.deriv]
  grind

/-- In the single-frequency model, with Fermi wave number k and with k, q and s positive, the ratio 4πn/ω₀² equals 16s²/(3πkq⁴). -/
theorem single_frequency_model_coupling_parameter (k q s : ℝ) (hk : 0 < k) (hq : 0 < q) (hs : 0 < s) :
    4 * π * (k ^ 3 / (3 * π ^ 2)) / ((q * k) ^ 2 / (2 * s)) ^ 2 = 16 * s ^ 2 / (3 * π * k * q ^ 4) := by
  field_simp
  ring

end ExchangeCorrelationHoleCoulombIntegralSum
